import Mathlib

/-!
# Metallic fraction of carbon nanotubes after one and two sorting stages

A feed of carbon nanotubes, each either metallic or semiconducting, passes through sorting stages. Each stage keeps or discards every tube independently, with probabilities that depend only on the tube's type and are the same in every stage. No tube changes its type.

Here fq is the metallic fraction of the feed, pa the probability that a stage keeps a semiconducting tube, pb the probability that it keeps a metallic tube, and Kq the selectivity pa/pb. The feed's metallic-to-semiconducting ratio is fq/(1 − fq). By Bayes' rule, taken as the starting point, the metallic fraction among the tubes kept by one stage is fq·pb/(fq·pb + (1 − fq)·pa). The theorems are algebraic identities for positive real values of these symbols, with the denominators assumed nonzero.
-/

open Real

namespace MetallicFractionOfCarbonNanotubesAfter

/-- The metallic fraction after one stage, as given by Bayes' rule, equals fq/(K − (K − 1)·fq), where K = pa/pb is the selectivity. -/
theorem metallic_fraction_after_one_stage_in_terms_of_selectivity (fq pa pb : ℝ) (hfq : 0 < fq) (hpa : 0 < pa) (hpb : 0 < pb)
    (hne : fq * pb + (1 - fq) * pa ≠ 0) (hne1 : pa / pb - (pa / pb - 1) * fq ≠ 0) :
    fq * pb / (fq * pb + (1 - fq) * pa) = fq / (pa / pb - (pa / pb - 1) * fq) := by
  grind

/-- For the metallic fraction f₁ = fq/(Kq − (Kq − 1)·fq) after one stage, the metallic-to-semiconducting ratio f₁/(1 − f₁) equals the feed's ratio fq/(1 − fq) divided by Kq. -/
theorem one_stage_divides_metallic_ratio_by_selectivity (fq Kq : ℝ) (hfq : 0 < fq) (hKq : 0 < Kq) (hne : 1 - fq / (Kq - (Kq - 1) * fq) ≠ 0)
    (hne1 : Kq - (Kq - 1) * fq ≠ 0) (hne2 : 1 - fq ≠ 0) :
    fq / (Kq - (Kq - 1) * fq) / (1 - fq / (Kq - (Kq - 1) * fq)) = fq / (1 - fq) / Kq := by
  grind

/-- Applying the one-stage map f ↦ f/(Kq − (Kq − 1)·f) twice to the feed fraction fq gives the metallic fraction r₀/(Kq² + r₀), where r₀ = fq/(1 − fq) is the feed's metallic-to-semiconducting ratio. -/
theorem metallic_fraction_after_two_stages (fq Kq : ℝ) (hfq : 0 < fq) (hKq : 0 < Kq)
    (hne : Kq - (Kq - 1) * (fq / (Kq - (Kq - 1) * fq)) ≠ 0) (hne1 : Kq - (Kq - 1) * fq ≠ 0)
    (hne2 : Kq ^ 2 + fq / (1 - fq) ≠ 0) (hne3 : 1 - fq ≠ 0) :
    fq / (Kq - (Kq - 1) * fq) / (Kq - (Kq - 1) * (fq / (Kq - (Kq - 1) * fq))) = fq / (1 - fq) / (Kq ^ 2 + fq / (1 - fq)) := by
  grind

end MetallicFractionOfCarbonNanotubesAfter
